import Mathlib

/-!
# Oscillator strengths of the 4d→4f and 4p→4d absorption arrays

An ion in the configuration 4p⁶4dᴺ absorbs light in the arrays 4d→4f and 4p→4d. Oscillator strengths are averaged over the initial states and summed over the final states. The premises are nonrelativistic electric-dipole absorption, one radial function per subshell, one excitation energy E per array (in rydbergs) and no configuration mixing. R is the radial dipole integral in Bohr radii.

t is the number N of 4d electrons, except in total_strength_from_holes, where it is the number 10 − N of 4d holes. In the first two theorems, p and w are the products E·R² for 4d→4f and 4p→4d. In the last two, the nuclear charge Z is large at fixed electron number, R² takes the hydrogenic values 36·7/Z² (4d→4f) and 36·12/Z² (4p→4d), and p and w are the coefficients of Z in the leading term of E for these arrays.
-/

open Real

namespace OscillatorStrengthsOfTheDF

/-- The sum of the 4d→4f and 4p→4d strengths equals an expression linear in the number of 4d electrons, with slope (3p − 2w)/15. -/
theorem total_strength_linear_in_electrons (t p w : ℝ) (ht : 0 < t) (hp : 0 < p) (hw : 0 < w) :
    t * p / 5 + 2 * (10 - t) * w / 15 = (20 * w + t * (3 * p - 2 * w)) / 15 := by
  ring

/-- The total strength of the two arrays equals 2p, its value for a full 4d subshell, times a factor linear in the number of 4d holes. -/
theorem total_strength_from_holes (t p w : ℝ) (ht : 0 < t) (hp : 0 < p) (hw : 0 < w) :
    (10 - t) * p / 5 + 2 * t * w / 15 = 2 * p * (1 + t * (2 * w / p - 3) / 30) := by
  field_simp
  ring

/-- With hydrogenic radial integrals, the leading strengths of the two arrays, each multiplied by Z, add up to 36(7tp + 8(10 − t)w)/5. -/
theorem hydrogenic_total_strength_times_charge (t p w : ℝ) (ht : 0 < t) (hp : 0 < p) (hw : 0 < w) :
    t * 36 * 7 * p / 5 + 2 * (10 - t) * 36 * 12 * w / 15 = 36 * (7 * t * p + 8 * (10 - t) * w) / 5 := by
  ring

/-- The expression 20/(2 + 3γ) for the number of 4d electrons at which the two arrays are equally strong, where γ is the ratio of E·R² for 4d→4f to that for 4p→4d, equals 80/(8 + 7p/w) for the hydrogenic ratio γ = 7p/(12w). -/
theorem hydrogenic_equal_strength_electron_number (p w : ℝ) (hp : 0 < p) (hw : 0 < w) :
    20 / (2 + 3 * 7 * p / (12 * w)) = 80 / (8 + 7 * p / w) := by
  field_simp
  ring

end OscillatorStrengthsOfTheDF
